import Mathlib

/-!
# Misfit inclusion in an isotropic solid: displacement factor and modulus crossover

An infinite, homogeneous, isotropic, linear elastic solid without external load contains a bonded inclusion with the same moduli and a small, uniform, stress-free linear strain e. Ks is the bulk modulus and Gs the shear modulus, both positive. The Poisson ratio is ν = (3Ks − 2Gs)/(2(3Ks + Gs)), and the Lamé constant is λ = Ks − 2Gs/3.

The displacement is u = −βe∇φ, where φ(x) is the integral of 1/(4π|x − x′|) over the inclusion. Equilibrium requires β = 3Ks/(λ + 2Gs) = 3Ks/(Ks + 4Gs/3).

The mean normal stress inside the inclusion (tension positive) is −12·Ks·Gs·e/(3Ks + 4Gs). Its leading term is −4Gs·e for Gs ≪ Ks and −3Ks·e for Ks ≪ Gs, and these two terms cross at Ks = 4Gs/3. The theorems express β and this crossover through ν.
-/

open Real

namespace MisfitInclusionInAnIsotropicSolid

/-- For positive bulk and shear moduli and ν ≠ 1, the displacement factor β = 3Ks/(Ks + 4Gs/3) equals (1 + ν)/(1 − ν), where ν = (3Ks − 2Gs)/(2(3Ks + Gs)) is the Poisson ratio. -/
theorem displacement_factor_in_terms_of_poisson_ratio (Ks Gs : ℝ) (hKs : 0 < Ks) (hGs : 0 < Gs)
    (hne : 1 - (3 * Ks - 2 * Gs) / (2 * (3 * Ks + Gs)) ≠ 0) :
    3 * Ks / (Ks + 4 * Gs / 3) = (1 + (3 * Ks - 2 * Gs) / (2 * (3 * Ks + Gs))) / (1 - (3 * Ks - 2 * Gs) / (2 * (3 * Ks + Gs))) := by
  grind

/-- When the bulk modulus equals 4Gs/3, with Gs the positive shear modulus, the Poisson ratio is 1/5. -/
theorem poisson_ratio_at_modulus_crossover_eq_one_fifth (Gs : ℝ) (hGs : 0 < Gs) :
    (3 * (4 * Gs / 3) - 2 * Gs) / (2 * (3 * (4 * Gs / 3) + Gs)) = 1 / 5 := by
  field_simp
  ring

end MisfitInclusionInAnIsotropicSolid
